import Mathlib

/-!
# Electron occupations along a metallic nanotube with backscattering

A metallic single-walled carbon nanotube of length L lies between a source at position 0 and a drain at position L. Four channels carry electrons in each direction. Scattering is elastic and incoherent, the state is steady, and the contacts are ideal: they absorb every arriving electron and fill the channels entering the tube with their own Fermi occupation.

All occupations refer to one fixed energy. fS and fD are the Fermi occupations of source and drain. Fx and Gx are the mean occupations, at position x, of the channels running toward the drain (right-movers) and toward the source (left-movers). The length ell is the backscattering mean free path: 1/ell is the probability per unit path that an electron's direction of travel is reversed, the same for all channels and positions.
-/

open Real

namespace ElectronOccupationsAlongAMetallicNanotube

/-- The linear profile of the mean right-mover occupation satisfies the steady-state balance equation: its derivative with respect to x is −(Fx − Gx)/ell. -/
theorem right_mover_profile_satisfies_balance (x L ell fS fD Fx Gx : ℝ) (hx : 0 < x) (hL : 0 < L) (hell : 0 < ell) (hfS : 0 < fS)
    (hfD : 0 < fD) (eFx : Fx = fS - (fS - fD) / (1 + L / ell) * x / ell)
    (eGx : Gx = Fx - (fS - fD) / (1 + L / ell)) :
    deriv (fun x ↦ fS - (fS - fD) / (1 + L / ell) * x / ell) x = (-(Fx - Gx)) / ell := by
  subst eGx eFx
  have hder : HasDerivAt (fun x ↦ fS - (fS - fD) / (1 + L / ell) * x / ell) _ x :=
    (((hasDerivAt_id' _).const_mul ((fS - fD) / (1 + L / ell))).div_const ell).const_sub fS
  rw [hder.deriv]
  ring

/-- The linear profile of the mean left-mover occupation satisfies its steady-state balance equation: its derivative with respect to x is also −(Fx − Gx)/ell. -/
theorem left_mover_profile_satisfies_balance (x L ell fS fD Fx Gx : ℝ) (hx : 0 < x) (hL : 0 < L) (hell : 0 < ell) (hfS : 0 < fS)
    (hfD : 0 < fD) (eFx : Fx = fS - (fS - fD) / (1 + L / ell) * x / ell)
    (eGx : Gx = Fx - (fS - fD) / (1 + L / ell)) :
    deriv (fun x ↦ fS - (fS - fD) / (1 + L / ell) * x / ell - (fS - fD) / (1 + L / ell)) x = (-(Fx - Gx)) / ell := by
  subst eGx eFx
  have hder : HasDerivAt (fun x ↦ fS - (fS - fD) / (1 + L / ell) * x / ell - (fS - fD) / (1 + L / ell)) _ x :=
    ((((hasDerivAt_id' _).const_mul ((fS - fD) / (1 + L / ell))).div_const ell).const_sub fS).sub_const ((fS - fD) / (1 + L / ell))
  rw [hder.deriv]
  ring

/-- At the drain end of the tube, the profile of the mean left-mover occupation takes the value fD, the Fermi occupation of the drain. -/
theorem left_mover_profile_at_drain_eq_drain_occupation (L ell fS fD : ℝ) (hL : 0 < L) (hell : 0 < ell) (hfS : 0 < fS) (hfD : 0 < fD) :
    fS - (fS - fD) / (1 + L / ell) * L / ell - (fS - fD) / (1 + L / ell) = fD := by
  field_simp
  ring

end ElectronOccupationsAlongAMetallicNanotube
